import Mathlib

/-!
# Atomic and molecular PRISM closures for a symmetric polymer blend

PRISM theory is applied to a symmetric, equal-fraction blend of Gaussian threads (N sites, segment length σ, total site density ρ) with point cores and Yukawa tails of range a. For wavenumber k, define x = ka, m = √12·a/(σ√N) and b = πρσ²a/3. The single-chain structure factor is ω = Nm²/(x²+m²). The bare interaction parameter χ₀ equals 2/N at temperature T₀.

In the atomic mean spherical approximation (MSA), p and q parametrize the concentration structure factor S = Nm²(1+x²)/[(x²+p²)(x²+q²)], and P = pq. The core condition is ∫₀^∞ x²(S−ω) dx = 0; the symbol core denotes its integrand divided by Nm². This condition makes the scaled inverse temperature m²T₀/T a function of P.

In the molecular closure, to first order in the tails, the effective interaction parameter χ obeys χ/χ₀ = 1 − [1/(1+m) − 1/(1+m+b)]/b. This ratio is fR, and Dm = (1+m)(1+m+b).
-/

open Real

namespace AtomicAndMolecularPrismClosuresFor

/-- For positive x, m, p and q, the scaled integrand x²(S − ω)/(Nm²) of the MSA core condition equals the single fraction x²[(1 + m² − p² − q²)x² + m² − p²q²]/[(x² + p²)(x² + q²)(x² + m²)]. -/
theorem msa_core_integrand_as_single_fraction (x m p q core : ℝ) (hx : 0 < x) (hm : 0 < m) (hp : 0 < p) (hq : 0 < q)
    (ecore : core = x ^ 2 * ((1 + m ^ 2 - p ^ 2 - q ^ 2) * x ^ 2 + m ^ 2 - p ^ 2 * q ^ 2) / ((x ^ 2 + p ^ 2) * (x ^ 2 + q ^ 2) * (x ^ 2 + m ^ 2))) :
    x ^ 2 * ((1 + x ^ 2) / ((x ^ 2 + p ^ 2) * (x ^ 2 + q ^ 2)) - 1 / (x ^ 2 + m ^ 2)) = core := by
  subst ecore
  field_simp
  ring

/-- For positive m and P, the MSA expression m[m/2 + √(1 + P + m²/4)] − P(1 + P) for the scaled inverse temperature m²T₀/T has derivative m/[2√(1 + P + m²/4)] − 1 − 2P with respect to P at fixed m. -/
theorem msa_scaled_inverse_temperature_derivative (m P : ℝ) (hm : 0 < m) (hP : 0 < P) :
    deriv (fun P ↦ m * (m / 2 + √(1 + P + m ^ 2 / 4)) - P * (1 + P)) P = m / (2 * √(1 + P + m ^ 2 / 4)) - 1 - 2 * P := by
  have hder : HasDerivAt (fun P ↦ m * (m / 2 + √(1 + P + m ^ 2 / 4)) - P * (1 + P)) _ P :=
    ((((((hasDerivAt_id' _).const_add 1).add_const (m ^ 2 / 4)).sqrt (by positivity)).const_add (m / 2)).const_mul m).fun_sub ((hasDerivAt_id' _).fun_mul ((hasDerivAt_id' _).const_add 1))
  rw [hder.deriv]
  ring

/-- For positive m and b, the molecular-closure expression 1 − [1/(1 + m) − 1/(1 + m + b)]/b for χ/χ₀ equals fR = 1 − 1/Dm, where Dm = (1 + m)(1 + m + b). -/
theorem molecular_closure_chi_ratio_simplified (m b Dm fR : ℝ) (hm : 0 < m) (hb : 0 < b) (eDm : Dm = (1 + m) * (1 + m + b))
    (efR : fR = 1 - 1 / Dm) :
    1 - (1 / (1 + m) - 1 / (1 + m + b)) / b = fR := by
  subst efR eDm
  field_simp
  ring

end AtomicAndMolecularPrismClosuresFor
